import Mathlib

/-!
# Escape from the zero-voltage state of a shunted Josephson junction: barrier, bath and paths near the barrier top

A Josephson junction is biased at a current I below the maximum of its supercurrent Ic[1−kk(φ−φc)²/2]. With EE = ħIc/2e and dd = √(2(1−I/Ic)/kk), the phase q, measured from the well's minimum, has the potential U = EE·kk·dd·q²(1−q/(3dd))/2, with barrier height ΔU at q = 2dd. For x = q/(3dd), U/ΔU = (27/4)(x²−x³), and y = x−2/3.

The resistive shunt is represented by oscillators with mass mj, frequency wj and linear coupling cj; in the oscillator theorem, q is the phase's Fourier amplitude at imaginary-time frequency Om.

Thermal paths are approximated by y = u0 + u1·cos(νt) + u2·cos(2νt), where t is imaginary time multiplied by the well's angular frequency and 2π/ν is the thermal period. With damping ratio α, the action's quadratic part has eigenvalues l1 = ν²+2αν−1 and l2 = 4ν²+4αν−1 for these harmonics. The quartic coefficient is gg = (9/16)(1−1/(2·l2)).
-/

open Real

namespace EscapeFromTheZeroVoltageState

/-- The cubic potential at the barrier top q = 2dd has the value (2/3)·EE·kk·dd³. -/
theorem barrier_height_of_cubic_well (dd kk EE : ℝ) (hdd : 0 < dd) (hkk : 0 < kk) (hEE : 0 < EE) :
    EE * kk * dd * (2 * dd) ^ 2 * (1 - 2 * dd / (3 * dd)) / 2 = 2 * EE * kk * dd ^ 3 / 3 := by
  field_simp
  ring

/-- For positive parameters, the kinetic and coupled potential terms of one bath oscillator, evaluated at the amplitude cj·q/(mj(Om²+wj²)), add up to (q²/2)·cj²·Om²/(mj·wj²·(Om²+wj²)). -/
theorem bath_oscillator_contribution_to_action (q Om cj mj wj : ℝ) (hq : 0 < q) (hOm : 0 < Om) (hcj : 0 < cj) (hmj : 0 < mj)
    (hwj : 0 < wj) :
    mj * Om ^ 2 * (cj * q / (mj * (Om ^ 2 + wj ^ 2))) ^ 2 / 2 + mj * wj ^ 2 * (cj * q / (mj * (Om ^ 2 + wj ^ 2)) - cj * q / (mj * wj ^ 2)) ^ 2 / 2 = cj ^ 2 * Om ^ 2 * q ^ 2 / (2 * mj * wj ^ 2 * (Om ^ 2 + wj ^ 2)) := by
  field_simp
  ring

/-- At a displacement y > 0 beyond the barrier top x = 2/3, the potential in units of the barrier height equals 1 − (27/4)(y²+y³). -/
theorem scaled_potential_about_barrier_top (y : ℝ) (hy : 0 < y) :
    27 / 4 * ((2 / 3 + y) ^ 2 - (2 / 3 + y) ^ 3) = 1 + 27 / 4 * ((-y ^ 2) - y ^ 3) := by
  ring

/-- For positive u1, l1 and l2, inserting u0 = −3u1²/4 and u2 = 3u1²/(4·l2) into the fourth-order mean of the scaled action integrand, −u0² + l1·u1²/2 + l2·u2²/2 − (3/2)·u0·u1² − (3/4)·u2·u1², gives l1·u1²/2 + (9/16)(1−1/(2·l2))·u1⁴. -/
theorem mean_action_reduces_to_quartic_in_first_harmonic (u1 l1 l2 : ℝ) (hu1 : 0 < u1) (hl1 : 0 < l1) (hl2 : 0 < l2) :
    (-((-3) * u1 ^ 2 / 4) ^ 2) + l1 * u1 ^ 2 / 2 + l2 * (3 * u1 ^ 2 / (4 * l2)) ^ 2 / 2 - 3 * ((-3) * u1 ^ 2 / 4) * u1 ^ 2 / 2 - 3 * (3 * u1 ^ 2 / (4 * l2)) * u1 ^ 2 / 4 = l1 * u1 ^ 2 / 2 + 9 / 16 * (1 - 1 / (2 * l2)) * u1 ^ 4 := by
  field_simp
  ring

/-- For positive l1 and gg, formally replacing u1² by the negative number −l1/(4·gg) in l1·u1²/2 + gg·u1⁴ gives −l1²/(16·gg). -/
theorem quartic_action_value_under_formal_substitution (l1 gg : ℝ) (hl1 : 0 < l1) (hgg : 0 < gg) :
    l1 * ((-l1) / (4 * gg)) / 2 + gg * ((-l1) / (4 * gg)) ^ 2 = (-l1 ^ 2) / (16 * gg) := by
  field_simp
  ring

end EscapeFromTheZeroVoltageState
